import Mathlib

/-!
# Switching field and completed square in a sixth-order Landau model

A uniformly polarised film has the Landau energy density g(P) = aP²/2 + bP⁴/4 + cP⁶/6 − EP, with a > 0, b < 0, c > 0, polarisation P and electric field E. The units are P₀ = √(|b|/c) for polarisation and E₀ = |b|P₀³ for field. In the theorems, x = P/P₀ is the reduced polarisation, taken positive, and r = ac/b² is the dimensionless combination of the coefficients. The energy is stationary when the reduced field e = E/E₀ equals r x − x³ + x⁵. The slope de/dx at fixed r is r − 3x² + 5x⁴. It vanishes at a switching point, where r = 3x² − 5x⁴; the first theorem has this expression in place of r.
-/

open Real

namespace SwitchingFieldAndCompletedSquareIn

/-- When r has the value 3x² − 5x⁴ belonging to a switching point at reduced polarisation x, the reduced field r x − x³ + x⁵ equals 2x³(1 − 2x²). -/
theorem reduced_field_at_switching_point (x : ℝ) (hx : 0 < x) :
    (3 * x ^ 2 - 5 * x ^ 4) * x - x ^ 3 + x ^ 5 = 2 * x ^ 3 * (1 - 2 * x ^ 2) := by
  ring

/-- The ratio of reduced field to reduced polarisation on the stationary curve, r − x² + x⁴, equals (x² − 1/2)² + r − 1/4. -/
theorem field_polarisation_ratio_eq_completed_square (x r : ℝ) (hx : 0 < x) (hr : 0 < r) :
    r - x ^ 2 + x ^ 4 = (x ^ 2 - 1 / 2) ^ 2 + r - 1 / 4 := by
  ring

end SwitchingFieldAndCompletedSquareIn
